import Mathlib

/-!
# Linear-parabolic ageing of a decomposing phosphate source

A plane SiP₂O₇ source at constant temperature releases P₂O₅ vapour and leaves a porous depleted skin of thickness x, zero at time t = 0. The vapour diffuses through the skin (effective diffusivity De, referred to total area) and across a gas gap of width L (diffusivity Dg) to a wafer. Its concentration is the equilibrium value ce at the decomposition front and zero at the wafer. The profile is taken as steady, and gas drift is neglected. The fresh source holds n releasable molecules per unit total volume, so the delivered flux J obeys n dx/dt = J.

The comments use x* = De·L/Dg, the fresh-source flux J0 = Dg·ce/L and t* = n·De·L²/(Dg²·ce); tau is t/t*. The model gives x(t) = x*·(√(1 + 2t/t*) − 1) and J(t) = J0/√(1 + 2t/t*). All variables in the theorems are positive.
-/

open Real

namespace LinearParabolicAgeingOfADecomposing

/-- With the concentration c_s = ce·De·L/(De·L + Dg·x) at the source surface, the flux De·(ce − c_s)/x through the skin equals ce/(x/De + L/Dg), the flux through the diffusion resistances of skin and gap in series. -/
theorem skin_flux_eq_series_resistance_flux (x De Dg L ce : ℝ) (hx : 0 < x) (hDe : 0 < De) (hDg : 0 < Dg) (hL : 0 < L) (hce : 0 < ce) :
    De * (ce - ce * De * L / (De * L + Dg * x)) / x = ce / (x / De + L / Dg) := by
  field_simp
  ring

/-- The skin thickness x(t) = x*·(√(1 + 2t/t*) − 1) and the flux J(t) = J0/√(1 + 2t/t*) satisfy the balance n dx/dt = J. -/
theorem skin_growth_balances_delivered_flux (De Dg L ce n t : ℝ) (hDe : 0 < De) (hDg : 0 < Dg) (hL : 0 < L) (hce : 0 < ce)
    (hn : 0 < n) (ht : 0 < t) :
    n * deriv (fun t ↦ De * L / Dg * (√(1 + 2 * t * Dg ^ 2 * ce / (n * De * L ^ 2)) - 1)) t = Dg * ce / L / √(1 + 2 * t * Dg ^ 2 * ce / (n * De * L ^ 2)) := by
  have hder : HasDerivAt (fun t ↦ De * L / Dg * (√(1 + 2 * t * Dg ^ 2 * ce / (n * De * L ^ 2)) - 1)) _ t :=
    ((((((((hasDerivAt_id' _).const_mul 2).mul_const (Dg ^ 2)).mul_const ce).div_const (n * De * L ^ 2)).const_add 1).sqrt (by positivity)).sub_const 1).const_mul (De * L / Dg)
  rw [hder.deriv]
  field_simp

/-- The logarithmic slope of the reduced flux J/J0 = 1/√(1 + 2·tau), that is tau times the derivative of ln(J/J0) with respect to tau, equals −tau/(1 + 2·tau). -/
theorem logarithmic_slope_of_flux (tau : ℝ) (htau : 0 < tau) :
    tau * deriv (fun tau ↦ log (1 / √(1 + 2 * tau))) tau = (-tau) / (1 + 2 * tau) := by
  have hder : HasDerivAt (fun tau ↦ log (1 / √(1 + 2 * tau))) _ tau :=
    ((hasDerivAt_const _ 1).fun_div ((((hasDerivAt_id' _).const_mul 2).const_add 1).sqrt (by positivity)) (by positivity)).log (by positivity)
  rw [hder.deriv]
  field_simp
  rw [Real.sq_sqrt (by positivity)]
  ring

/-- The inverse square of the flux, written as (1 + 2t/t*)/J0², equals 1/J0² + 2t/(n·De·ce). This is a straight line in t with intercept 1/J0² and slope 2/(n·De·ce). -/
theorem inverse_square_flux_linear_in_time (De Dg L ce n t : ℝ) (hDe : 0 < De) (hDg : 0 < Dg) (hL : 0 < L) (hce : 0 < ce)
    (hn : 0 < n) (ht : 0 < t) :
    (1 + 2 * t * Dg ^ 2 * ce / (n * De * L ^ 2)) * (L / (Dg * ce)) ^ 2 = (L / (Dg * ce)) ^ 2 + 2 * t / (n * De * ce) := by
  field_simp

end LinearParabolicAgeingOfADecomposing
